import Mathlib

/-!
# Dispersive shift of a transmon coupled to a resonator

A transmon (mode b) couples to a resonator (mode a): H = ωr·a†a + ωq·b†b − (EC/2)·b†²b² + gs·(a†b+ab†), with ħ=1, charging energy EC>0, coupling gs>0 and detuning D=ωq−ωr, taken positive. Perturbative expressions are taken as given, with nonzero denominators.

Here i, j are transmon levels and Ns is the photon number. To second order, the resonator frequency is ωr+dwr+chis for level 1 and ωr+dwr−chis for level 0, with dispersive shift chis=−gs²·EC/(D(D−EC)) and mean shift dwr=−gs²/(D−EC). In the Schrieffer–Wolff Hamiltonian, c01 and c12 are the partial shifts of transitions 0→1 and 1→2, and eta0 multiplies a²|2⟩⟨0|. Ks multiplies Ns(Ns−1) in the level-0 energies; ncs=D²/(4gs²) is the critical photon number.

The linear circuit's normal modes have mixing angle θ, with tan2θ=2gs/D; |m,n) has m transmon-like and n resonator-like quanta.
-/

open Real

namespace DispersiveShiftOfATransmonCoupled

/-- At fixed total excitation number, the bare energies ε_j = j·D − EC·j(j−1)/2 satisfy ε_i − ε_j = (i−j)·(D − (i+j−1)·EC/2) for positive i and j. -/
theorem bare_level_difference_factorizes (D EC i j : ℝ) (hD : 0 < D) (hEC : 0 < EC) (hi : 0 < i) (hj : 0 < j) :
    i * D - EC * i * (i - 1) / 2 - (j * D - EC * j * (j - 1) / 2) = (i - j) * (D - (i + j - 1) * EC / 2) := by
  ring

/-- With the partial shifts c01 = gs²/D and c12 = 2gs²/(D−EC), the combination c01 − c12/2 equals the dispersive shift chis. -/
theorem dispersive_shift_from_partial_shifts (D EC gs c01 c12 chis : ℝ) (hD : 0 < D) (hEC : 0 < EC) (hgs : 0 < gs) (hne : D - EC ≠ 0)
    (hne1 : D * (D - EC) ≠ 0) (ec01 : c01 = gs ^ 2 / D) (ec12 : c12 = 2 * gs ^ 2 / (D - EC))
    (echis : chis = (-gs ^ 2) * EC / (D * (D - EC))) :
    c01 - c12 / 2 = chis := by
  subst echis ec12 ec01
  field_simp
  ring

/-- The two-photon coefficient eta0 = (√2·gs²/2)·(1/(D−EC) − 1/D), which links transmon levels 0 and 2, equals −chis/√2. -/
theorem two_photon_coefficient_eq_neg_dispersive_shift_div_sqrt_two (D EC gs chis eta0 : ℝ) (hD : 0 < D) (hEC : 0 < EC) (hgs : 0 < gs)
    (hne : D * (D - EC) ≠ 0) (hne1 : D - EC ≠ 0)
    (echis : chis = (-gs ^ 2) * EC / (D * (D - EC)))
    (eeta0 : eta0 = √2 * gs ^ 2 / 2 * (1 / (D - EC) - 1 / D)) :
    eta0 = (-chis) / √2 := by
  subst eeta0 echis
  field_simp
  rw [Real.sq_sqrt (by positivity)]
  ring

/-- For the mixing angle θ = arctan(2gs/D)/2, the derivative of sin θ with respect to gs at gs = 0 is 1/D. -/
theorem mixing_sine_slope_at_zero_coupling (D : ℝ) (hD : 0 < D) :
    deriv (fun gs ↦ sin (arctan (2 * gs / D) / 2)) 0 = 1 / D := by
  have hder : HasDerivAt (fun gs ↦ sin (arctan (2 * gs / D) / 2)) _ 0 :=
    ((((hasDerivAt_id' _).const_mul 2).div_const D).arctan.div_const 2).sin
  rw [hder.deriv]
  simp
  ring

/-- With s = gs/D, the cross-Kerr shift −2·EC·s²·Ns of |1,Ns) and its second-order shift −2·EC²·s²·Ns/(D−EC) add up to 2·Ns·chis. -/
theorem normal_mode_shifts_sum_to_dispersive_shift (D EC gs Ns chis : ℝ) (hD : 0 < D) (hEC : 0 < EC) (hgs : 0 < gs) (hNs : 0 < Ns)
    (hne : D * (D - EC) ≠ 0) (hne1 : D - EC ≠ 0)
    (echis : chis = (-gs ^ 2) * EC / (D * (D - EC))) :
    (-2) * EC * (gs / D) ^ 2 * Ns - 2 * EC ^ 2 * (gs / D) ^ 2 * Ns / (D - EC) = 2 * Ns * chis := by
  subst echis
  field_simp
  ring

/-- The second-order shift −gs²/D of the resonator-like normal mode plus the dispersive shift chis equals the mean resonator shift dwr = −gs²/(D−EC). -/
theorem mean_resonator_shift_from_normal_mode_shift (D EC gs chis dwr : ℝ) (hD : 0 < D) (hEC : 0 < EC) (hgs : 0 < gs)
    (hne : D * (D - EC) ≠ 0) (hne1 : D - EC ≠ 0)
    (echis : chis = (-gs ^ 2) * EC / (D * (D - EC))) (edwr : dwr = (-gs ^ 2) / (D - EC)) :
    (-gs ^ 2) / D + chis = dwr := by
  subst edwr echis
  field_simp
  ring

/-- The coefficient −EC·(gs/D)/(D−EC), which multiplies √(2n) in the leading amplitude of |2,n−1) in the perturbed state |1,n), equals chis/gs. -/
theorem admixture_coefficient_eq_dispersive_shift_div_coupling (D EC gs chis : ℝ) (hD : 0 < D) (hEC : 0 < EC) (hgs : 0 < gs) (hne : D * (D - EC) ≠ 0)
    (hne1 : D - EC ≠ 0) (echis : chis = (-gs ^ 2) * EC / (D * (D - EC))) :
    (-EC) * (gs / D) / (D - EC) = chis / gs := by
  subst echis
  field_simp

/-- With s = gs/D, the first-order contribution −EC·s⁴/2 and the second-order contribution −2·(EC·s²/2)²/(2D−EC) add up to the Kerr coefficient of the level-0 energies, Ks = −gs⁴·EC/(D³(2D−EC)). -/
theorem ground_ladder_kerr_coefficient (D EC gs Ks : ℝ) (hD : 0 < D) (hEC : 0 < EC) (hgs : 0 < gs)
    (hne : D ^ 3 * (2 * D - EC) ≠ 0) (hne1 : 2 * D - EC ≠ 0)
    (eKs : Ks = (-gs ^ 4) * EC / (D ^ 3 * (2 * D - EC))) :
    (-EC) / 2 * (gs / D) ^ 4 - 2 * (EC / 2 * (gs / D) ^ 2) ^ 2 / (2 * D - EC) = Ks := by
  subst eKs
  field_simp
  ring

/-- The two-level Kerr coefficient gs⁴/D³ divided by the two-level dispersive shift gs²/D equals 1/(4·ncs). -/
theorem two_level_kerr_to_dispersive_shift_ratio (D gs ncs : ℝ) (hD : 0 < D) (hgs : 0 < gs) (encs : ncs = D ^ 2 / (4 * gs ^ 2)) :
    gs ^ 4 / D ^ 3 / (gs ^ 2 / D) = 1 / (4 * ncs) := by
  subst encs
  field_simp

/-- The dispersive shift is the sum of gs²/D, from the 0→1 transition, and gs²/(EC−D), from the 1→2 transition. -/
theorem dispersive_shift_as_sum_of_two_transitions (D EC gs chis : ℝ) (hD : 0 < D) (hEC : 0 < EC) (hgs : 0 < gs) (hne : D * (D - EC) ≠ 0)
    (hne1 : EC - D ≠ 0) (echis : chis = (-gs ^ 2) * EC / (D * (D - EC))) :
    chis = gs ^ 2 / D + gs ^ 2 / (EC - D) := by
  subst echis
  grind

/-- The dispersive shift equals the two-level value gs²/D times the factor EC/(EC−D). -/
theorem dispersive_shift_as_multiple_of_two_level_value (D EC gs chis : ℝ) (hD : 0 < D) (hEC : 0 < EC) (hgs : 0 < gs) (hne : D * (D - EC) ≠ 0)
    (hne1 : EC - D ≠ 0) (echis : chis = (-gs ^ 2) * EC / (D * (D - EC))) :
    chis = gs ^ 2 / D * EC / (EC - D) := by
  subst echis
  grind

/-- At fixed gs and D, the derivative of the dispersive shift −gs²·EC/(D(D−EC)) with respect to EC at EC = 0 is −gs²/D². -/
theorem dispersive_shift_slope_at_zero_charging_energy (D gs : ℝ) (hD : 0 < D) (hgs : 0 < gs) (hne : D * (D - 0) ≠ 0) :
    deriv (fun EC ↦ (-gs ^ 2) * EC / (D * (D - EC))) 0 = (-gs ^ 2) / D ^ 2 := by
  have hder : HasDerivAt (fun EC ↦ (-gs ^ 2) * EC / (D * (D - EC))) _ 0 :=
    ((hasDerivAt_id' _).const_mul (-gs ^ 2)).fun_div (((hasDerivAt_id' _).const_sub D).const_mul D) (by positivity)
  rw [hder.deriv]
  grind

end DispersiveShiftOfATransmonCoupled
